import Mathlib

/-!
# Closed form of the Colle–Salvetti correlation factor

In the Colle–Salvetti model of electron correlation (Hartree atomic units), a closed-shell determinant is multiplied by a factor 1 − phi for each electron pair, with phi = exp(−b²u²)·[1 − Phi·(1 + u/2)]. Here u is the distance between the two electrons, and b = q·n^(1/3) is an inverse length, with q > 0 a constant and n the electron density at the pair's midpoint. Phi, the value of the factor at u = 0, is fixed by requiring that the integral of phi over all relative positions of the pair vanish. That integral equals (π/b⁴)·[√π·b·(1 − Phi) − Phi]; its evaluation is not proved here. The symbol g stands for 1/(1 + √π·b). The theorems are algebra steps that take Phi = √π·b/(1 + √π·b) as a hypothesis.
-/

open Real

namespace ClosedFormOfTheColleSalvetti

/-- For b > 0, the contact value Phi = √π·b/(1 + √π·b) satisfies √π·b·(1 − Phi) = Phi, the algebraic form of the condition that phi integrate to zero. -/
theorem contact_value_solves_zero_integral_equation (b Phi : ℝ) (hb : 0 < b) (ePhi : Phi = √π * b / (1 + √π * b)) :
    √π * b * (1 - Phi) = Phi := by
  subst ePhi
  field_simp
  ring

/-- For b > 0 and u > 0, with Phi = √π·b/(1 + √π·b) and g = 1/(1 + √π·b), the correlation function phi = exp(−b²u²)·[1 − Phi·(1 + u/2)] equals g·exp(−b²u²)·(1 − √π·b·u/2). -/
theorem correlation_function_closed_form (b u g Phi phi : ℝ) (hb : 0 < b) (hu : 0 < u) (eg : g = 1 / (1 + √π * b))
    (ePhi : Phi = √π * b / (1 + √π * b))
    (ephi : phi = exp ((-b ^ 2) * u ^ 2) * (1 - Phi * (1 + u / 2))) :
    phi = g * exp ((-b ^ 2) * u ^ 2) * (1 - √π * b * u / 2) := by
  subst ephi ePhi eg
  field_simp
  ring

end ClosedFormOfTheColleSalvetti
